import Mathlib

/-!
# Boundary conditions of the steady oxygen profile in a tin-based resist film

Oxygen dissolves at the top surface of a flat, laterally uniform tin-based resist film, diffuses down and is consumed at reactive sites. The film has thickness H and lies on an impermeable substrate; the depth z runs from 0 at the top surface to H at the substrate. Dd is the constant diffusivity of oxygen in the film. The sites are in large excess, so the consumption rate per volume is kk times the local oxygen concentration, with constant kk. A constant ambient holds the concentration at the top surface at cs. The steady concentration at depth z is cs · cosh((H − z) · √(kk/Dd)) / cosh(H · √(kk/Dd)). All four parameters are positive.
-/

open Real

namespace BoundaryConditionsOfTheSteadyOxygen

/-- At the top surface, z = 0, the steady concentration profile takes the value cs. -/
theorem steady_profile_at_top_eq_surface_concentration (H Dd kk cs : ℝ) (hH : 0 < H) (hDd : 0 < Dd) (hkk : 0 < kk) (hcs : 0 < cs) :
    cs * cosh ((H - 0) * √(kk / Dd)) / cosh (H * √(kk / Dd)) = cs := by
  field_simp
  ring

/-- The derivative of the steady concentration profile with respect to depth z is zero at the substrate, z = H. -/
theorem steady_profile_slope_at_substrate_eq_zero (H Dd kk cs : ℝ) (hH : 0 < H) (hDd : 0 < Dd) (hkk : 0 < kk) (hcs : 0 < cs) :
    deriv (fun z ↦ cs * cosh ((H - z) * √(kk / Dd)) / cosh (H * √(kk / Dd))) H = 0 := by
  have hder : HasDerivAt (fun z ↦ cs * cosh ((H - z) * √(kk / Dd)) / cosh (H * √(kk / Dd))) _ H :=
    ((((hasDerivAt_id' _).const_sub H).mul_const (√(kk / Dd))).cosh.const_mul cs).div_const (cosh (H * √(kk / Dd)))
  rw [hder.deriv]
  norm_num

end BoundaryConditionsOfTheSteadyOxygen
